import Mathlib

/-!
# Flash fraction of a liquefied gas on release of pressure

A liquefied gas stored at temperature Ta and pressure p1 flashes adiabatically to pressure p2, where it boils at Tc. The liquid has constant specific heat cs and specific volume vl; Tt is its current temperature, ms its mass before a step or the release. The latent heat hs is constant, or else taken at Tc. With Jakob number Js = cs(Ta − Tc)/hs, continuous vapour removal at constant latent heat evaporates the fraction 1 − exp(−Js); single-valve throttling, neglecting vl, evaporates Js if Js < 1. In a step of size ep at saturation pressure ps, mass ep·aa evaporates and the temperature changes by ep·bb; ul and ug are the specific internal energies of liquid and vapour, vg the vapour's specific volume. For an ideal vapour, Rg is the specific gas constant and ds = 1 − (vapour's constant isobaric specific heat)/cs.
-/

open Real

namespace FlashFractionOfALiquefiedGas

/-- For positive aa and bb, the change of internal energy plus the expansion work in one evaporation step has the derivative ms·cs·bb + aa·((ug + ps·vg) − (ul + ps·vl)) with respect to ep at ep = 0. The factor multiplying aa is the specific enthalpy of the vapour minus that of the liquid, the latent heat. -/
theorem step_energy_change_plus_work_to_first_order (aa bb ms cs ug ul vg vl ps : ℝ) (haa : 0 < aa) (hbb : 0 < bb) (hms : 0 < ms)
    (hcs : 0 < cs) (hug : 0 < ug) (hul : 0 < ul) (hvg : 0 < vg) (hvl : 0 < vl) (hps : 0 < ps) :
    deriv (fun ep ↦ (ms - ep * aa) * (ul + cs * ep * bb) + ep * aa * ug - ms * ul + ps * (vg - vl) * ep * aa) 0 = ms * cs * bb + aa * (ug + ps * vg - (ul + ps * vl)) := by
  have hder : HasDerivAt (fun ep ↦ (ms - ep * aa) * (ul + cs * ep * bb) + ep * aa * ug - ms * ul + ps * (vg - vl) * ep * aa) _ 0 :=
    ((((((hasDerivAt_id' _).mul_const aa).const_sub ms).fun_mul ((((hasDerivAt_id' _).const_mul cs).mul_const bb).const_add ul)).fun_add (((hasDerivAt_id' _).mul_const aa).mul_const ug)).sub_const (ms * ul)).fun_add (((hasDerivAt_id' _).const_mul (ps * (vg - vl))).mul_const aa)
  rw [hder.deriv]
  ring

/-- For constant latent heat, the liquid mass m(Tt) = ms·exp(−cs(Ta − Tt)/hs) satisfies the heat balance hs·dm/dTt = cs·m. -/
theorem exponential_liquid_mass_satisfies_heat_balance (ms cs hs Ta Tt : ℝ) (hms : 0 < ms) (hcs : 0 < cs) (hhs : 0 < hs) (hTa : 0 < Ta)
    (hTt : 0 < Tt) :
    hs * deriv (fun Tt ↦ ms * exp ((-cs) * (Ta - Tt) / hs)) Tt = cs * ms * exp ((-cs) * (Ta - Tt) / hs) := by
  have hder : HasDerivAt (fun Tt ↦ ms * exp ((-cs) * (Ta - Tt) / hs)) _ Tt :=
    ((((hasDerivAt_id' _).const_sub Ta).const_mul (-cs)).div_const hs).exp.const_mul ms
  rw [hder.deriv]
  field_simp

/-- For the flash fraction f = 1 − exp(−Js), the logarithmic sensitivity Js·(df/dJs)/f equals Js/(exp(Js) − 1). -/
theorem flash_fraction_logarithmic_sensitivity_to_jakob_number (Js : ℝ) (hJs : 0 < Js) (hne : 1 - exp (-Js) ≠ 0) (hne1 : exp Js - 1 ≠ 0) :
    Js * deriv (fun Js ↦ 1 - exp (-Js)) Js / (1 - exp (-Js)) = Js / (exp Js - 1) := by
  have hder : HasDerivAt (fun Js ↦ 1 - exp (-Js)) _ Js :=
    (hasDerivAt_id' _).fun_neg.exp.const_sub 1
  rw [hder.deriv]
  simp only [Real.exp_add, Real.exp_sub, Real.exp_neg]
  field_simp

/-- Take the liquid's specific enthalpy at temperature T and pressure p as cs·T + vl·p, and the outlet vapour's as greater by hs than the outlet liquid's. A mixture at Tc and p2 with vapour mass fraction (cs(Ta − Tc) + vl(p1 − p2))/hs then has the same specific enthalpy as the stored liquid at Ta and p1. -/
theorem throttling_vapour_fraction_satisfies_enthalpy_balance (cs hs vl p1 p2 Ta Tc : ℝ) (hcs : 0 < cs) (hhs : 0 < hs) (hvl : 0 < vl) (hp1 : 0 < p1)
    (hp2 : 0 < p2) (hTa : 0 < Ta) (hTc : 0 < Tc) :
    (1 - (cs * (Ta - Tc) + vl * (p1 - p2)) / hs) * (cs * Tc + vl * p2) + (cs * (Ta - Tc) + vl * (p1 - p2)) / hs * (cs * Tc + vl * p2 + hs) = cs * Ta + vl * p1 := by
  field_simp
  ring

/-- The expression ((hs + ds·cs·Tc)/Rg)(1/Tc − 1/Tt) − (ds·cs/Rg)·ln(Tt/Tc) for the logarithm of the saturation pressure relative to p2 has the derivative (hs − ds·cs(Tt − Tc))/(Rg·Tt²) with respect to Tt. This is the Clausius–Clapeyron slope for an ideal vapour, negligible liquid volume and the latent heat hs − ds·cs(Tt − Tc). -/
theorem log_vapour_pressure_satisfies_clausius_clapeyron (cs hs Tc Tt Rg ds : ℝ) (hcs : 0 < cs) (hhs : 0 < hs) (hTc : 0 < Tc) (hTt : 0 < Tt)
    (hRg : 0 < Rg) (hds : 0 < ds) :
    deriv (fun Tt ↦ (hs + ds * cs * Tc) / Rg * (1 / Tc - 1 / Tt) - ds * cs / Rg * log (Tt / Tc)) Tt = (hs - ds * cs * (Tt - Tc)) / (Rg * Tt ^ 2) := by
  have hder : HasDerivAt (fun Tt ↦ (hs + ds * cs * Tc) / Rg * (1 / Tc - 1 / Tt) - ds * cs / Rg * log (Tt / Tc)) _ Tt :=
    ((((hasDerivAt_const _ 1).fun_div (hasDerivAt_id' _) (by positivity)).const_sub (1 / Tc)).const_mul ((hs + ds * cs * Tc) / Rg)).fun_sub ((((hasDerivAt_id' _).div_const Tc).log (by positivity)).const_mul (ds * cs / Rg))
  rw [hder.deriv]
  field_simp
  ring

/-- The difference between the single-valve fraction Js and the continuous-removal fraction 1 − exp(−Js) has the derivative 1 − exp(−Js) with respect to Js. -/
theorem derivative_of_gap_between_linear_and_exponential_fractions (Js : ℝ) (hJs : 0 < Js) :
    deriv (fun Js ↦ Js - (1 - exp (-Js))) Js = 1 - exp (-Js) := by
  have hder : HasDerivAt (fun Js ↦ Js - (1 - exp (-Js))) _ Js :=
    (hasDerivAt_id' _).fun_sub ((hasDerivAt_id' _).fun_neg.exp.const_sub 1)
  rw [hder.deriv]
  ring

end FlashFractionOfALiquefiedGas
